import Mathlib

/-!
# Phonon decay and lattice thermal conductivity with three- and four-phonon scattering

Phonons carry heat in a crystal at fixed volume. In the relaxation-time approximation one mode deviates from equilibrium while its partners do not.

In the decay theorems, n is the occupation number of the decaying mode, and p, q, r are those of the phonons it decays into. Net loss means decay minus the reverse process, without the constant rate factor.

In the conductivity theorems, t is the temperature, and each mode has heat capacity k_B, three-phonon rate A·t and four-phonon rate B·t². If b = B/A is the same for all modes, the conductivity is κ = a/(t + b·t²), where a is the value of κ·t for three-phonon scattering alone. For two modes that may differ in B/A, p and q are their contributions to a, and u and v are their values of B·t/A, the ratio of four-phonon to three-phonon rate.
-/

open Real

namespace PhononDecayAndLatticeThermalConductivity

/-- For decay into two phonons, the derivative of the net loss with respect to the occupation number n of the decaying mode is p + q + 1. -/
theorem deriv_net_loss_decay_into_two_phonons (n p q : ℝ) (hn : 0 < n) (hp : 0 < p) (hq : 0 < q) :
    deriv (fun n ↦ n * (1 + p) * (1 + q) - (1 + n) * p * q) n = p + q + 1 := by
  have hder : HasDerivAt (fun n ↦ n * (1 + p) * (1 + q) - (1 + n) * p * q) _ n :=
    (((hasDerivAt_id' _).mul_const (1 + p)).mul_const (1 + q)).fun_sub ((((hasDerivAt_id' _).const_add 1).mul_const p).mul_const q)
  rw [hder.deriv]
  ring

/-- For decay into three phonons, the derivative of the net loss with respect to n is the sum of the pairwise products of p + 1/2, q + 1/2 and r + 1/2, plus 1/4. -/
theorem deriv_net_loss_decay_into_three_phonons (n p q r : ℝ) (hn : 0 < n) (hp : 0 < p) (hq : 0 < q) (hr : 0 < r) :
    deriv (fun n ↦ n * (1 + p) * (1 + q) * (1 + r) - (1 + n) * p * q * r) n = (p + 1 / 2) * (q + 1 / 2) + (p + 1 / 2) * (r + 1 / 2) + (q + 1 / 2) * (r + 1 / 2) + 1 / 4 := by
  have hder : HasDerivAt (fun n ↦ n * (1 + p) * (1 + q) * (1 + r) - (1 + n) * p * q * r) _ n :=
    ((((hasDerivAt_id' _).mul_const (1 + p)).mul_const (1 + q)).mul_const (1 + r)).fun_sub (((((hasDerivAt_id' _).const_add 1).mul_const p).mul_const q).mul_const r)
  rw [hder.deriv]
  ring

/-- For κ = a/(t + b·t²), the local exponent −d ln κ/d ln t equals (1 + 2bt)/(1 + bt). -/
theorem local_temperature_exponent_of_conductivity (t a b : ℝ) (ht : 0 < t) (ha : 0 < a) (hb : 0 < b) :
    (-t) * deriv (fun t ↦ log (a / (t + b * t ^ 2))) t = (1 + 2 * b * t) / (1 + b * t) := by
  have hder : HasDerivAt (fun t ↦ log (a / (t + b * t ^ 2))) _ t :=
    ((hasDerivAt_const _ a).fun_div ((hasDerivAt_id' _).fun_add (((hasDerivAt_id' _).fun_pow 2).const_mul b)) (by positivity)).log (by positivity)
  rw [hder.deriv]
  field_simp
  ring

/-- For two modes, the left side is κ·t minus the value obtained when both rate ratios are replaced by their mean, weighted with p and q. This difference equals a fraction with numerator p·q·(u − v)². -/
theorem two_mode_conductivity_sub_mean_ratio_formula (p q u v : ℝ) (hp : 0 < p) (hq : 0 < q) (hu : 0 < u) (hv : 0 < v) :
    p / (1 + u) + q / (1 + v) - (p + q) / (1 + (p * u + q * v) / (p + q)) = p * q * (u - v) ^ 2 / ((1 + u) * (1 + v) * (p * (1 + u) + q * (1 + v))) := by
  field_simp
  ring

end PhononDecayAndLatticeThermalConductivity
